import Mathlib

/-!
# Band edges of one unscreened spin in the strong-coupling triangular Kondo lattice

A triangular Kondo lattice has N sites with localized spins 1/2, antiferromagnetic on-site exchange J and nearest-neighbour electron hopping with matrix element −t. With N − 1 mobile electrons and large J, all sites but one form singlets. The theorems take as given the energy of the remaining unscreened spin from second-order perturbation theory,

ε(γ) = tγ/2 + (t²/J)(γ²/6 − 3/2),

measured from −3J(N − 1)/4 − 2Nt²/J. Here γ is the sum of Bloch phase factors over the six neighbours and ranges from −3 to 6. For |t| < J/4 the band edges lie at these two values, with the minimum at γ = −3 for t > 0 and at γ = 6 for t < 0. In the theorems, JJ is J and tt is |t|; negative hopping enters as t = −tt.
-/

open Real

namespace BandEdgesOfOneUnscreenedSpin

/-- For positive hopping t, the energy at γ = −3 is ε(−3) = −3t/2: the term of order t²/J vanishes there. -/
theorem lower_edge_unshifted_for_positive_hopping (tt JJ : ℝ) (htt : 0 < tt) (hJJ : 0 < JJ) :
    tt * (-3) / 2 + tt ^ 2 / JJ * ((-3) ^ 2 / 6 - 3 / 2) = (-3) * tt / 2 := by
  ring

/-- For negative hopping t, the energy at γ = 6 is the infinite-J value −3|t| plus the correction 9t²/(2J). -/
theorem lower_edge_raised_for_negative_hopping (tt JJ : ℝ) (htt : 0 < tt) (hJJ : 0 < JJ) :
    (-tt) * 6 / 2 + (-tt) ^ 2 / JJ * (6 ^ 2 / 6 - 3 / 2) = (-3) * tt + 9 * tt ^ 2 / (2 * JJ) := by
  ring

/-- For positive hopping t, the energies at γ = 6 and γ = −3 differ by ε(6) − ε(−3) = (9t/2)(1 + t/J). -/
theorem edge_energy_difference_for_positive_hopping (tt JJ : ℝ) (htt : 0 < tt) (hJJ : 0 < JJ) :
    tt * 6 / 2 + tt ^ 2 / JJ * (6 ^ 2 / 6 - 3 / 2) - (tt * (-3) / 2 + tt ^ 2 / JJ * ((-3) ^ 2 / 6 - 3 / 2)) = 9 * tt / 2 * (1 + tt / JJ) := by
  ring

end BandEdgesOfOneUnscreenedSpin
